import Mathlib

/-!
# Polaron hopping barrier between Hf sites with a distance-dependent coupling

An electron polaron hops adiabatically between two equivalent Hf sites in a model of HfO₂ with classical nuclei and a harmonic lattice. Ls is the reorganisation energy. A constant coupling J with 0 < 2J < Ls gives the barrier (Ls/4)(1 − 2J/Ls)². Here J depends only on ys, the shortening of the Hf–Hf distance from the spacing relaxed for an electron held on one site; the spring energy is ks·ys²/2. Js, gs and ws are J, dJ/dys and d²J/dys² at ys = 0. The electronic state is cos(th/2)|L⟩ + sin(th/2)|R⟩, with orthonormal site orbitals and bond order sin th. Ps stands for the relaxation energy gs²/(2ks), and rs for 2Js/Ls. For the linear coupling Js + gs·ys, the barrier is (Λ*/4)(1 − 2Js/Λ*)², where Λ* = Ls − 4Ps, provided 0 < 2Js < Λ*.
-/

open Real

namespace PolaronHoppingBarrierBetweenHfSites

/-- For linear coupling, the energy at bond order sin th, with the oxygen distortion relaxed, equals (ks/2)(ys − gs·sin th/ks)² plus the constant-coupling energy with Ls replaced by Ls − 4·gs²/(2ks). -/
theorem linear_coupling_energy_completed_square (Ls Js gs ks ys th : ℝ) (hLs : 0 < Ls) (hJs : 0 < Js) (hgs : 0 < gs) (hks : 0 < ks) :
    Ls * (sin th) ^ 2 / 4 - (Js + gs * ys) * sin th + ks * ys ^ 2 / 2 = ks * (ys - gs * sin th / ks) ^ 2 / 2 + (Ls - 4 * gs ^ 2 / (2 * ks)) * (sin th) ^ 2 / 4 - Js * sin th := by
  field_simp
  ring

/-- For Ls − 4Ps ≠ 0, the linear-coupling barrier expression multiplies out to Ls/4 − Ps − Js + Js²/(Ls − 4Ps). -/
theorem linear_coupling_barrier_expanded (Ls Js Ps : ℝ) (hLs : 0 < Ls) (hJs : 0 < Js) (hPs : 0 < Ps) (hne : Ls - 4 * Ps ≠ 0) :
    (Ls - 4 * Ps) / 4 * (1 - 2 * Js / (Ls - 4 * Ps)) ^ 2 = Ls / 4 - Ps - Js + Js ^ 2 / (Ls - 4 * Ps) := by
  field_simp
  ring

/-- The derivative of the linear-coupling barrier expression with respect to the relaxation energy Ps, at Ps = 0, is −(1 − 4Js²/Ls²). -/
theorem linear_coupling_barrier_slope_in_relaxation_energy (Ls Js : ℝ) (hLs : 0 < Ls) (hJs : 0 < Js) (hne : Ls - 4 * 0 ≠ 0) :
    deriv (fun Ps ↦ (Ls - 4 * Ps) / 4 * (1 - 2 * Js / (Ls - 4 * Ps)) ^ 2) 0 = -(1 - 4 * Js ^ 2 / Ls ^ 2) := by
  have hder : HasDerivAt (fun Ps ↦ (Ls - 4 * Ps) / 4 * (1 - 2 * Js / (Ls - 4 * Ps)) ^ 2) _ 0 :=
    ((((hasDerivAt_id' _).const_mul 4).const_sub Ls).div_const 4).fun_mul ((((hasDerivAt_const _ (2 * Js)).fun_div (((hasDerivAt_id' _).const_mul 4).const_sub Ls) (by positivity)).const_sub 1).fun_pow 2)
  rw [hder.deriv]
  grind

/-- For rs ≠ 1, the first correction −Ps(1 − rs²) divided by the constant-coupling barrier expression Ls(1 − rs)²/4 equals −(4Ps/Ls)(1 + rs)/(1 − rs). -/
theorem first_correction_relative_to_constant_coupling_barrier (Ls Ps rs : ℝ) (hLs : 0 < Ls) (hPs : 0 < Ps) (hrs : 0 < rs)
    (hne : Ls * (1 - rs) ^ 2 / 4 ≠ 0) (hne1 : 1 - rs ≠ 0) :
    (-Ps) * (1 - rs ^ 2) / (Ls * (1 - rs) ^ 2 / 4) = (-(4 * Ps / Ls)) * (1 + rs) / (1 - rs) := by
  field_simp
  ring

/-- For the coupling J = Js + gs·ys + ws·ys²/2, the energy −J²/Ls of the minima, without the spring energy, has the derivative −(2Js/Ls)·gs with respect to ys at ys = 0. -/
theorem minimum_energy_slope_in_shortening (Ls Js gs ws : ℝ) (hLs : 0 < Ls) (hJs : 0 < Js) (hgs : 0 < gs) (hws : 0 < ws) :
    deriv (fun ys ↦ (-(Js + gs * ys + ws * ys ^ 2 / 2) ^ 2) / Ls) 0 = (-(2 * Js / Ls)) * gs := by
  have hder : HasDerivAt (fun ys ↦ (-(Js + gs * ys + ws * ys ^ 2 / 2) ^ 2) / Ls) _ 0 :=
    (((((hasDerivAt_id' _).const_mul gs).const_add Js).fun_add ((((hasDerivAt_id' _).fun_pow 2).const_mul ws).div_const 2)).fun_pow 2).fun_neg.div_const Ls
  rw [hder.deriv]
  ring

/-- Take the second-order relaxation term f′²f″/(2ks²) with the energy derivatives in ys, f′ = −gs, f″ = −ws at the midpoint and f′ = −rs·gs, f″ = −2gs²/Ls − rs·ws in the minima. The midpoint term minus the minimum term is 4rs²Ps²/Ls − Ps(ws/ks)(1 − rs³), with Ps = gs²/(2ks). -/
theorem second_order_term_midpoint_minus_minimum (Ls gs ks ws rs : ℝ) (hLs : 0 < Ls) (hgs : 0 < gs) (hks : 0 < ks) (hws : 0 < ws)
    (hrs : 0 < rs) :
    (gs ^ 2 * (-ws) - (rs * gs) ^ 2 * ((-2) * gs ^ 2 / Ls - rs * ws)) / (2 * ks ^ 2) = 4 * rs ^ 2 * (gs ^ 2 / (2 * ks)) ^ 2 / Ls - gs ^ 2 / (2 * ks) * (ws / ks) * (1 - rs ^ 3) := by
  ring

/-- With the first-order coupling in the minima, rs·Ls/2 + 2rs·Ps, inserted in the constant-coupling barrier formula, the derivative with respect to Ps at Ps = 0 is the first-correction coefficient −(1 − rs²) plus (1 − rs)². -/
theorem barrier_slope_with_coupling_at_minima (Ls rs : ℝ) (hLs : 0 < Ls) (hrs : 0 < rs) :
    deriv (fun Ps ↦ Ls / 4 * (1 - 2 * (rs * Ls / 2 + 2 * rs * Ps) / Ls) ^ 2) 0 = (-(1 - rs ^ 2)) + (1 - rs) ^ 2 := by
  have hder : HasDerivAt (fun Ps ↦ Ls / 4 * (1 - 2 * (rs * Ls / 2 + 2 * rs * Ps) / Ls) ^ 2) _ 0 :=
    (((((((hasDerivAt_id' _).const_mul (2 * rs)).const_add (rs * Ls / 2)).const_mul 2).div_const Ls).const_sub 1).fun_pow 2).const_mul (Ls / 4)
  rw [hder.deriv]
  grind

/-- With the first-order coupling at the midpoint, rs·Ls/2 + 2Ps, inserted in the constant-coupling barrier formula, the derivative with respect to Ps at Ps = 0 is the first-correction coefficient −(1 − rs²) minus (1 − rs)². -/
theorem barrier_slope_with_coupling_at_midpoint (Ls rs : ℝ) (hLs : 0 < Ls) (hrs : 0 < rs) :
    deriv (fun Ps ↦ Ls / 4 * (1 - 2 * (rs * Ls / 2 + 2 * Ps) / Ls) ^ 2) 0 = (-(1 - rs ^ 2)) - (1 - rs) ^ 2 := by
  have hder : HasDerivAt (fun Ps ↦ Ls / 4 * (1 - 2 * (rs * Ls / 2 + 2 * Ps) / Ls) ^ 2) _ 0 :=
    (((((((hasDerivAt_id' _).const_mul 2).const_add (rs * Ls / 2)).const_mul 2).div_const Ls).const_sub 1).fun_pow 2).const_mul (Ls / 4)
  rw [hder.deriv]
  grind

/-- With the mean of the first-order couplings in the minima and at the midpoint, rs·Ls/2 + (1 + rs)Ps, inserted in the constant-coupling barrier formula, the derivative with respect to Ps at Ps = 0 equals the first-correction coefficient −(1 − rs²). -/
theorem barrier_slope_with_mean_coupling_matches_first_correction (Ls rs : ℝ) (hLs : 0 < Ls) (hrs : 0 < rs) :
    deriv (fun Ps ↦ Ls / 4 * (1 - 2 * (rs * Ls / 2 + (1 + rs) * Ps) / Ls) ^ 2) 0 = -(1 - rs ^ 2) := by
  have hder : HasDerivAt (fun Ps ↦ Ls / 4 * (1 - 2 * (rs * Ls / 2 + (1 + rs) * Ps) / Ls) ^ 2) _ 0 :=
    (((((((hasDerivAt_id' _).const_mul (1 + rs)).const_add (rs * Ls / 2)).const_mul 2).div_const Ls).const_sub 1).fun_pow 2).const_mul (Ls / 4)
  rw [hder.deriv]
  grind

end PolaronHoppingBarrierBetweenHfSites
